import Mathlib

/-!
# Removal of silicon oxide through a growing fluorosilicate layer

HF and NH₃ convert planar SiO₂ into solid (NH₄)₂SiF₆, which stays in place as a uniform layer, initially of zero thickness. HF, the limiting reactant, crosses this salt by quasi-steady diffusion and is consumed at the oxide by a first-order reaction.

Here y is the oxide thickness removed and rr the salt-to-oxide thickness ratio, so the salt thickness is rr·y. DD is the diffusivity of HF in the salt, kap the interface rate constant (a speed), and cc the constant HF concentration just inside the salt's outer face. The exposure time is t. The initial removal speed is kk = kap·cc/(6n), with n the number density of SiO₂ units. L = DD/(rr·kap) is the removed thickness at which the reaction and diffusion resistances are equal. The model's removal law y + y²/(2L) = kk·t has the positive root y = L(√(1 + 2·kk·t/L) − 1), taken here as given.
-/

open Real

namespace RemovalOfSiliconOxideThroughA

/-- With the HF concentration at the oxide equal to cᵢ = cc/(1 + kap·rr·y/DD), the diffusion flux DD·(cc − cᵢ)/(rr·y) through the salt equals the consumption rate per unit area, kap·cᵢ. -/
theorem diffusion_flux_eq_interface_consumption_rate (y rr DD kap cc : ℝ) (hy : 0 < y) (hrr : 0 < rr) (hDD : 0 < DD) (hkap : 0 < kap)
    (hcc : 0 < cc) :
    DD * (cc - cc / (1 + kap * rr * y / DD)) / (rr * y) = kap * cc / (1 + kap * rr * y / DD) := by
  field_simp
  ring

/-- The HF flux consumed at the oxide, kap·cc/(1 + kap·rr·y/DD), equals the outer concentration cc divided by the sum of the reaction resistance 1/kap and the diffusion resistance rr·y/DD. -/
theorem flux_eq_concentration_div_series_resistances (y rr DD kap cc : ℝ) (hy : 0 < y) (hrr : 0 < rr) (hDD : 0 < DD) (hkap : 0 < kap)
    (hcc : 0 < cc) :
    kap * cc / (1 + kap * rr * y / DD) = cc / (1 / kap + rr * y / DD) := by
  field_simp

/-- For the removed thickness y(t) = L(√(1 + 2·kk·t/L) − 1), the removal speed dy/dt at a time t > 0 equals the initial speed kk divided by 1 + y(t)/L. -/
theorem removal_speed_in_terms_of_removed_thickness (t kk L : ℝ) (ht : 0 < t) (hkk : 0 < kk) (hL : 0 < L)
    (hne : 1 + L * (√(1 + 2 * kk * t / L) - 1) / L ≠ 0) :
    deriv (fun t ↦ L * (√(1 + 2 * kk * t / L) - 1)) t = kk / (1 + L * (√(1 + 2 * kk * t / L) - 1) / L) := by
  have hder : HasDerivAt (fun t ↦ L * (√(1 + 2 * kk * t / L) - 1)) _ t :=
    ((((((hasDerivAt_id' _).const_mul (2 * kk)).div_const L).const_add 1).sqrt (by positivity)).sub_const 1).const_mul L
  rw [hder.deriv]
  grind

end RemovalOfSiliconOxideThroughA
